import Mathlib

/-!
# Filler field and energy share in the coated-sphere model of a dielectric composite

A composite consists of filler spheres in concentric resin shells, with filler volume fraction f. Both phases are linear, isotropic dielectrics, taken as lossless, in a quasi-static applied field E₀. Here x is the permittivity ratio ε_filler/ε_resin, and bet = (x − 1)/(x + 2). The angle th is measured from the applied field, and r is the distance from a sphere's centre in units of the core radius a.

In units of A·a, the potential is −(1 − bet)·r·cos th in the core and −(r − bet/r²)·cos th in the shell. Matching to the surrounding effective medium gives A = E₀/(1 − f·bet) and the Maxwell Garnett ratio K = ε_eff/ε_resin = (1 + 2f·bet)/(1 − f·bet). Efld is the uniform filler field divided by E₀. P is the filler's share of the electric energy (its participation). The theorems check algebra and calculus steps, assuming nonzero denominators.
-/

open Real

namespace FillerFieldAndEnergyShareIn

/-- At the core surface r = 1, the shell potential equals the core potential −(1 − bet)·cos th. -/
theorem potential_continuous_at_core_surface (x th bet : ℝ) (hx : 0 < x) (hth : 0 < th) (ebet : bet = (x - 1) / (x + 2)) :
    (-(1 - (x - 1) / (x + 2) / 1 ^ 2)) * cos th = (-(1 - bet)) * cos th := by
  subst ebet
  ring

/-- At r = 1, the radial derivative of the shell potential equals x times −(1 − bet)·cos th, the radial derivative in the core. This is the continuity condition for the normal displacement. -/
theorem normal_displacement_continuous_at_core_surface (x th bet : ℝ) (hx : 0 < x) (hth : 0 < th) (ebet : bet = (x - 1) / (x + 2)) :
    deriv (fun r ↦ (-(r - (x - 1) / (x + 2) / r ^ 2)) * cos th) 1 = (-x) * (1 - bet) * cos th := by
  subst ebet
  have hder : HasDerivAt (fun r ↦ (-(r - (x - 1) / (x + 2) / r ^ 2)) * cos th) _ 1 :=
    ((hasDerivAt_id' _).fun_sub ((hasDerivAt_const _ ((x - 1) / (x + 2))).fun_div ((hasDerivAt_id' _).fun_pow 2) (by positivity))).fun_neg.mul_const (cos th)
  rw [hder.deriv]
  field_simp
  ring

/-- The filler field relative to the applied field, (1 − bet)/(1 − f·bet), equals Efld = 3/((x + 2)(1 − f·bet)). -/
theorem filler_field_closed_form (x f bet Efld : ℝ) (hx : 0 < x) (hf : 0 < f) (hne : (x + 2) * (1 - f * bet) ≠ 0)
    (hne1 : 1 - f * bet ≠ 0) (ebet : bet = (x - 1) / (x + 2))
    (eEfld : Efld = 3 / ((x + 2) * (1 - f * bet))) :
    (1 - bet) / (1 - f * bet) = Efld := by
  subst eEfld ebet
  field_simp
  ring

/-- With the filler field Efld and the Maxwell Garnett ratio K, the filler's energy share f·x·Efld²/K equals P = 9fx/((x + 2)²(1 + 2f·bet)(1 − f·bet)). -/
theorem filler_energy_share_closed_form (x f bet Efld K P : ℝ) (hx : 0 < x) (hf : 0 < f) (hne : (x + 2) * (1 - f * bet) ≠ 0)
    (hne1 : 1 - f * bet ≠ 0) (hne2 : (x + 2) ^ 2 * (1 + 2 * f * bet) * (1 - f * bet) ≠ 0)
    (hne3 : K ≠ 0) (ebet : bet = (x - 1) / (x + 2))
    (eEfld : Efld = 3 / ((x + 2) * (1 - f * bet)))
    (eK : K = (1 + 2 * f * bet) / (1 - f * bet))
    (eP : P = 9 * f * x / ((x + 2) ^ 2 * (1 + 2 * f * bet) * (1 - f * bet))) :
    f * x * Efld ^ 2 / K = P := by
  subst eP eK eEfld ebet
  field_simp
  ring

/-- For the filler's energy share P, the quantity 9f/P is the sum of a term linear in the permittivity ratio x, a term independent of x and a term in 1/x: (1 + 2f)(1 − f)x + (4 + f + 4f²) + 2(1 − f)(2 + f)/x. -/
theorem reciprocal_filler_energy_share_expanded_in_contrast (x f bet P : ℝ) (hx : 0 < x) (hf : 0 < f)
    (hne : (x + 2) ^ 2 * (1 + 2 * f * bet) * (1 - f * bet) ≠ 0) (hne1 : P ≠ 0)
    (ebet : bet = (x - 1) / (x + 2))
    (eP : P = 9 * f * x / ((x + 2) ^ 2 * (1 + 2 * f * bet) * (1 - f * bet))) :
    9 * f / P = (1 + 2 * f) * (1 - f) * x + 4 + f + 4 * f ^ 2 + 2 * (1 - f) * (2 + f) / x := by
  subst eP ebet
  field_simp
  ring

end FillerFieldAndEnergyShareIn
